import Mathlib

/-!
# Velocity profile of a viscous slurry film on a rotating platen

Slurry fed onto the centre of a horizontal rotating platen spreads outward as a thin, steady, axisymmetric film. The slurry is an incompressible Newtonian liquid that does not slip on the platen, and the air exerts no shear stress on it. In the viscous limit, viscous stress balances the centrifugal force, and the radial velocity is

u(z) = (w²·r/n)·(d·z − z²/2).

Here r is the distance from the axis, z the height above the platen, w the angular speed of the platen, n the kinematic viscosity and d the film thickness at radius r. The slurry density is rs, so rs·n is the dynamic viscosity. All these quantities are taken as positive where they appear as variables. The theorems take this profile as given and evaluate it, or its derivative with respect to z at fixed r and d.
-/

open Real

namespace VelocityProfileOfAViscousSlurry

/-- The derivative of the radial velocity with respect to height is zero at the free surface z = d, which is the condition of zero shear stress there. -/
theorem velocity_gradient_vanishes_at_free_surface (r w n d : ℝ) (hr : 0 < r) (hw : 0 < w) (hn : 0 < n) (hd : 0 < d) :
    deriv (fun z ↦ w ^ 2 * r / n * (d * z - z ^ 2 / 2)) d = 0 := by
  have hder : HasDerivAt (fun z ↦ w ^ 2 * r / n * (d * z - z ^ 2 / 2)) _ d :=
    (((hasDerivAt_id' _).const_mul d).fun_sub (((hasDerivAt_id' _).fun_pow 2).div_const 2)).const_mul (w ^ 2 * r / n)
  rw [hder.deriv]
  ring

/-- For this profile, the shear stress rs·n·∂u/∂z at height z equals rs·w²·r·(d − z). Within the film, this is the centrifugal force per unit area on the liquid above that height. -/
theorem shear_stress_eq_centrifugal_force_on_liquid_above (r z w n d rs : ℝ) (hr : 0 < r) (hz : 0 < z) (hw : 0 < w) (hn : 0 < n) (hd : 0 < d)
    (hrs : 0 < rs) :
    rs * n * deriv (fun z ↦ w ^ 2 * r / n * (d * z - z ^ 2 / 2)) z = rs * w ^ 2 * r * (d - z) := by
  have hder : HasDerivAt (fun z ↦ w ^ 2 * r / n * (d * z - z ^ 2 / 2)) _ z :=
    (((hasDerivAt_id' _).const_mul d).fun_sub (((hasDerivAt_id' _).fun_pow 2).div_const 2)).const_mul (w ^ 2 * r / n)
  rw [hder.deriv]
  field_simp
  ring

/-- The radial velocity is zero at the platen, z = 0. -/
theorem velocity_profile_satisfies_no_slip (r w n d : ℝ) (hr : 0 < r) (hw : 0 < w) (hn : 0 < n) (hd : 0 < d) :
    w ^ 2 * r / n * (d * 0 - 0 ^ 2 / 2) = 0 := by
  ring

end VelocityProfileOfAViscousSlurry
